import Mathlib

/-!
# Crossover thickness of two thin films with different bulk resistivities

A metal film (1) and an intermetallic compound film (2) of equal thickness d carry current in their plane. Film i has bulk resistivity ρᵢ, mean free path λᵢ and specular fraction pᵢ at both surfaces. For d much larger than λ₁ and λ₂, the Fuchs–Sondheimer law gives the reciprocal form ρᵢ(d) = ρᵢ/(1 − bᵢ/d) and, to first order in bᵢ/d, ρᵢ(d) = ρᵢ(1 + bᵢ/d). Here b1 and b2 are the lengths bᵢ = (3/8)(1 − pᵢ)λᵢ, and r = ρ₂/ρ₁ is the ratio of the bulk resistivities. The crossover thickness is the d at which both films have the same resistivity; in the first-order form it is (b1 − r·b2)/(r − 1). Further, q = b2/b1, and g = 1/q − r is the distance of r below 1/q.
-/

open Real

namespace CrossoverThicknessOfTwoThinFilms

/-- The first-order resistivity of film 1 minus that of film 2, in units of ρ₁, equals r − 1 times the quantity (first-order crossover thickness divided by d) minus 1. -/
theorem resistivity_difference_eq_crossover_form (r b1 b2 d : ℝ) (hr : 0 < r) (hb1 : 0 < b1) (hb2 : 0 < b2) (hd : 0 < d)
    (hne : (r - 1) * d ≠ 0) :
    1 + b1 / d - r * (1 + b2 / d) = (r - 1) * ((b1 - r * b2) / ((r - 1) * d) - 1) := by
  grind

/-- The crossover thickness of the reciprocal form, (r·b1 − b2)/(r − 1), equals the first-order crossover thickness plus b1 + b2. -/
theorem reciprocal_crossover_eq_first_order_add_lengths (r b1 b2 : ℝ) (hr : 0 < r) (hb1 : 0 < b1) (hb2 : 0 < b2) (hne : r - 1 ≠ 0) :
    (r * b1 - b2) / (r - 1) = (b1 - r * b2) / (r - 1) + b1 + b2 := by
  field_simp
  ring

/-- The derivative of the first-order crossover thickness in units of b1 with respect to g, at fixed q and at g = 0, is q²/(1 − q). -/
theorem deriv_scaled_crossover_at_closure (q : ℝ) (hq : 0 < q) (hne : 1 / q - 0 - 1 ≠ 0) (hne1 : 1 - q ≠ 0) :
    deriv (fun g ↦ (1 - (1 / q - g) * q) / (1 / q - g - 1)) 0 = q ^ 2 / (1 - q) := by
  have hder : HasDerivAt (fun g ↦ (1 - (1 / q - g) * q) / (1 / q - g - 1)) _ 0 :=
    ((((hasDerivAt_id' _).const_sub (1 / q)).mul_const q).const_sub 1).fun_div (((hasDerivAt_id' _).const_sub (1 / q)).sub_const 1) (by positivity)
  rw [hder.deriv]
  grind

end CrossoverThicknessOfTwoThinFilms
